import Mathlib

/-!
# Mott–Hubbard and charge-transfer gaps in transition-metal oxides

An insulating oxide contains metal ions with n d electrons each and oxygen ions with a filled p shell. A metal ion with m d electrons has the energy ed·m + u·m(m − 1)/2, where ed is the one-electron d energy and u the repulsion per pair of d electrons. Multiplet splittings are left out. D is the charge-transfer energy, the cost without hopping of moving an electron from oxygen to a distant metal ion.

Hopping broadens the levels into bands with edges symmetric about their centres. The full widths are wd for added d electrons and for d holes, and wp for p holes. A distant electron and hole do not interact. The lowest energy of such a pair is u − wd with a d hole (Mott–Hubbard) and D − (wd + wp)/2 with a p hole (charge-transfer).
-/

open Real

namespace MottHubbardAndChargeTransferGaps

/-- Adding an electron to a metal ion with n d electrons changes the ion's energy by ed + n·u. -/
theorem d_electron_addition_level (ed u n : ℝ) (hu : 0 < u) (hn : 0 < n) :
    ed * (n + 1) + u * (n + 1) * (n + 1 - 1) / 2 - (ed * n + u * n * (n - 1) / 2) = ed + n * u := by
  ring

/-- The energy of a metal ion with n d electrons exceeds that of the ion with n − 1 by ed + (n − 1)·u. -/
theorem d_electron_removal_level (ed u n : ℝ) (hu : 0 < u) (hn : 0 < n) :
    ed * n + u * n * (n - 1) / 2 - (ed * (n - 1) + u * (n - 1) * (n - 1 - 1) / 2) = ed + (n - 1) * u := by
  ring

/-- Without hopping, turning two metal ions with n d electrons each into one with n + 1 and one with n − 1 costs the energy u. -/
theorem electron_transfer_between_metal_ions_costs_u (ed u n : ℝ) (hu : 0 < u) (hn : 0 < n) :
    ed * (n + 1) + u * (n + 1) * (n + 1 - 1) / 2 + (ed * (n - 1) + u * (n - 1) * (n - 1 - 1) / 2) - 2 * (ed * n + u * n * (n - 1) / 2) = u := by
  ring

/-- The Mott–Hubbard pair energy minus the charge-transfer pair energy equals u − D − (wd − wp)/2. -/
theorem mott_hubbard_minus_charge_transfer_energy (u D wd wp : ℝ) (hu : 0 < u) (hD : 0 < D) (hwd : 0 < wd) (hwp : 0 < wp) :
    u - wd - (D - (wd + wp) / 2) = u - D - (wd - wp) / 2 := by
  ring

/-- For wd ≠ wp, when both widths are multiplied by 2(u − D)/(wd − wp), the Mott–Hubbard pair energy becomes (2·D·wd − u·(wd + wp))/(wd − wp). -/
theorem mott_hubbard_energy_at_crossing_broadening (u D wd wp : ℝ) (hu : 0 < u) (hD : 0 < D) (hwd : 0 < wd) (hwp : 0 < wp)
    (hne : wd - wp ≠ 0) :
    u - 2 * (u - D) / (wd - wp) * wd = (2 * D * wd - u * (wd + wp)) / (wd - wp) := by
  field_simp
  ring

/-- For wd ≠ wp, when both widths are multiplied by 2(u − D)/(wd − wp), the charge-transfer pair energy becomes (2·D·wd − u·(wd + wp))/(wd − wp). -/
theorem charge_transfer_energy_at_crossing_broadening (u D wd wp : ℝ) (hu : 0 < u) (hD : 0 < D) (hwd : 0 < wd) (hwp : 0 < wp)
    (hne : wd - wp ≠ 0) :
    D - 2 * (u - D) / (wd - wp) * (wd + wp) / 2 = (2 * D * wd - u * (wd + wp)) / (wd - wp) := by
  field_simp
  ring

end MottHubbardAndChargeTransferGaps
